import Mathlib

/-!
# Current decay and residual arc energy after reversal of a sputtering supply

An arc in a sputtering discharge burns at constant voltage sa, in series with the supply and a constant inductance sL, without resistance or capacitance. At time t = 0 the current is sI, and the supply switches to the reverse voltage −sb. While the current i is positive, Kirchhoff's law reads sL·di/dt = −(sa + sb). The current ends at tₑ = sL·sI/(sa + sb), and the arc receives the fraction f = sa/(sa + sb) of the stored energy sL·sI²/2.

With an added series resistance R, the loop equation becomes sL·di/dt = −(sa + sb + R·i). For this case, x = R·sI/(sa + sb) is the dimensionless resistance, and w = t/tₑ is time in units of the decay time without resistance. All variables in the theorems are positive; log is the natural logarithm.
-/

open Real

namespace CurrentDecayAndResidualArcEnergy

/-- The linearly falling current i(t) = sI − (sa + sb)·t/sL satisfies the loop equation sL·di/dt = −(sa + sb). -/
theorem linear_current_decay_satisfies_loop_equation (sL sI sa sb t : ℝ) (hsL : 0 < sL) (hsI : 0 < sI) (hsa : 0 < sa) (hsb : 0 < sb)
    (ht : 0 < t) :
    sL * deriv (fun t ↦ sI - (sa + sb) * t / sL) t = -(sa + sb) := by
  have hder : HasDerivAt (fun t ↦ sI - (sa + sb) * t / sL) _ t :=
    (((hasDerivAt_id' _).const_mul (sa + sb)).div_const sL).const_sub sI
  rw [hder.deriv]
  field_simp

/-- The logarithmic sensitivity of the decay time tₑ to the arc voltage, sa·∂(ln tₑ)/∂sa, equals −sa/(sa + sb), that is, −f. -/
theorem decay_time_log_sensitivity_to_arc_voltage (sL sI sa sb : ℝ) (hsL : 0 < sL) (hsI : 0 < sI) (hsa : 0 < sa) (hsb : 0 < sb) :
    sa * deriv (fun sa ↦ log (sL * sI / (sa + sb))) sa = (-sa) / (sa + sb) := by
  have hder : HasDerivAt (fun sa ↦ log (sL * sI / (sa + sb))) _ sa :=
    ((hasDerivAt_const _ (sL * sI)).fun_div ((hasDerivAt_id' _).add_const sb) (by positivity)).log (by positivity)
  rw [hder.deriv]
  field_simp
  ring

/-- The logarithmic sensitivity of the arc's energy fraction f to the arc voltage, sa·∂(ln f)/∂sa, equals 1 − f. -/
theorem arc_energy_fraction_log_sensitivity_to_arc_voltage (sa sb : ℝ) (hsa : 0 < sa) (hsb : 0 < sb) :
    sa * deriv (fun sa ↦ log (sa / (sa + sb))) sa = 1 - sa / (sa + sb) := by
  have hder : HasDerivAt (fun sa ↦ log (sa / (sa + sb))) _ sa :=
    ((hasDerivAt_id' _).fun_div ((hasDerivAt_id' _).add_const sb) (by positivity)).log (by positivity)
  rw [hder.deriv]
  field_simp

/-- The logarithmic sensitivity of the arc's energy fraction f to the magnitude of the reverse voltage, sb·∂(ln f)/∂sb, equals −(1 − f). -/
theorem arc_energy_fraction_log_sensitivity_to_reverse_voltage (sa sb : ℝ) (hsa : 0 < sa) (hsb : 0 < sb) :
    sb * deriv (fun sb ↦ log (sa / (sa + sb))) sb = -(1 - sa / (sa + sb)) := by
  have hder : HasDerivAt (fun sb ↦ log (sa / (sa + sb))) _ sb :=
    ((hasDerivAt_const _ sa).fun_div ((hasDerivAt_id' _).const_add sa) (by positivity)).log (by positivity)
  rw [hder.deriv]
  field_simp
  ring

/-- The current in units of sI, s(w) = (1 + 1/x)·exp(−x·w) − 1/x, satisfies ds/dw = −(1 + x·s), the dimensionless loop equation with series resistance. -/
theorem exponential_current_decay_satisfies_resistive_loop_equation (x w : ℝ) (hx : 0 < x) (hw : 0 < w) :
    deriv (fun w ↦ (1 + 1 / x) * exp ((-x) * w) - 1 / x) w = -(1 + x * ((1 + 1 / x) * exp ((-x) * w) - 1 / x)) := by
  have hder : HasDerivAt (fun w ↦ (1 + 1 / x) * exp ((-x) * w) - 1 / x) _ w :=
    (((hasDerivAt_id' _).const_mul (-x)).exp.const_mul (1 + 1 / x)).sub_const (1 / x)
  rw [hder.deriv]
  field_simp
  ring

end CurrentDecayAndResidualArcEnergy
